import Mathlib

/-!
# Adsorbate resistivity and electronic friction in a metal film

Free carriers (mass `mass`, charge −chg, density dens, relaxation time trel, mean free path mfp) drift along a film of thickness thick in an electric field fld. One face carries cov bound adsorbates per unit area, each with mass Mads and friction rate fric. Their drag is assumed linear and additive, the drift uniform. vsol is the steady drift velocity, vd a drift speed, dr the adsorbate resistivity.

The Boltzmann patch model drops uniform drift: the face z=0 scatters diffusely with probability qs; the face z=thick is specular. For carriers at height z with direction cosine +mu or −mu to the z axis, uup=1−CS·eup and udn=1−CS·edn are the respective drift velocities, in units of the clean film's. Here eup=exp(−z/(mfp·mu)), edn=exp(−(2·thick−z)/(mfp·mu)), wS=exp(−2·thick/(mfp·mu)) and CS=qs/(1−(1−qs)·wS). AS=1/(1+qs·wS/(1−wS)) is the drift factor of carriers arriving at z=0.
-/

open Real

namespace AdsorbateResistivityAndElectronicFrictionIn

/-- The drift velocity vsol = −chg·fld/(mass/trel + cov·Mads·fric/(dens·thick)) satisfies the steady momentum balance per unit area: the rates of momentum loss to the lattice and to the adsorbates add up to the force of the field. -/
theorem drift_velocity_satisfies_momentum_balance (mass dens chg thick trel cov Mads fric fld vsol : ℝ) (hmass : 0 < mass)
    (hdens : 0 < dens) (hchg : 0 < chg) (hthick : 0 < thick) (htrel : 0 < trel)
    (hcov : 0 < cov) (hMads : 0 < Mads) (hfric : 0 < fric) (hfld : 0 < fld)
    (evsol : vsol = (-chg) * fld / (mass / trel + cov * Mads * fric / (dens * thick))) :
    dens * thick * mass * vsol / trel + cov * Mads * fric * vsol = (-dens) * chg * thick * fld := by
  subst evsol
  field_simp
  ring

/-- At the steady drift velocity, the field divided by the current density −dens·chg·vsol equals the Drude resistivity mass/(dens·chg²·trel) plus the adsorbate resistivity dr = cov·Mads·fric/(dens²·chg²·thick). -/
theorem resistivity_eq_drude_plus_adsorbate_term (mass dens chg thick trel cov Mads fric fld dr vsol : ℝ) (hmass : 0 < mass)
    (hdens : 0 < dens) (hchg : 0 < chg) (hthick : 0 < thick) (htrel : 0 < trel)
    (hcov : 0 < cov) (hMads : 0 < Mads) (hfric : 0 < fric) (hfld : 0 < fld)
    (hne : (-dens) * chg * vsol ≠ 0)
    (edr : dr = cov * Mads * fric / (dens ^ 2 * chg ^ 2 * thick))
    (evsol : vsol = (-chg) * fld / (mass / trel + cov * Mads * fric / (dens * thick))) :
    fld / ((-dens) * chg * vsol) = mass / (dens * chg ^ 2 * trel) + dr := by
  subst evsol edr
  field_simp

/-- At a current density of magnitude dens·chg·vd, the Joule power per unit area due to the adsorbate resistivity dr equals cov·Mads·fric·vd², the power needed to drag the adsorbates at speed vd against their friction. -/
theorem extra_joule_power_eq_friction_power (vd dens chg thick cov Mads fric dr : ℝ) (hvd : 0 < vd) (hdens : 0 < dens)
    (hchg : 0 < chg) (hthick : 0 < thick) (hcov : 0 < cov) (hMads : 0 < Mads)
    (hfric : 0 < fric) (edr : dr = cov * Mads * fric / (dens ^ 2 * chg ^ 2 * thick)) :
    dr * (dens * chg * vd) ^ 2 * thick = cov * Mads * fric * vd ^ 2 := by
  subst edr
  field_simp

/-- The drift profile uup of carriers moving away from the covered face satisfies the reduced Boltzmann equation mfp·mu·∂uup/∂z + uup = 1. -/
theorem outgoing_profile_solves_boltzmann_equation (z mu thick mfp qs wS CS eup uup : ℝ) (hz : 0 < z) (hmu : 0 < mu) (hthick : 0 < thick)
    (hmfp : 0 < mfp) (hqs : 0 < qs) (hne : 1 - (1 - qs) * wS ≠ 0)
    (hne1 : 1 - (1 - qs) * exp ((-2) * thick / (mfp * mu)) ≠ 0)
    (ewS : wS = exp ((-2) * thick / (mfp * mu))) (eCS : CS = qs / (1 - (1 - qs) * wS))
    (eeup : eup = exp ((-z) / (mfp * mu))) (euup : uup = 1 - CS * eup) :
    mfp * mu * deriv (fun z ↦ 1 - qs / (1 - (1 - qs) * exp ((-2) * thick / (mfp * mu))) * exp ((-z) / (mfp * mu))) z + uup = 1 := by
  subst euup eeup eCS ewS
  have hder : HasDerivAt (fun z ↦ 1 - qs / (1 - (1 - qs) * exp ((-2) * thick / (mfp * mu))) * exp ((-z) / (mfp * mu))) _ z :=
    (((hasDerivAt_id' _).fun_neg.div_const (mfp * mu)).exp.const_mul (qs / (1 - (1 - qs) * exp ((-2) * thick / (mfp * mu))))).const_sub 1
  rw [hder.deriv]
  field_simp
  ring

/-- The drift profile udn of carriers moving towards the covered face satisfies the reduced Boltzmann equation −mfp·mu·∂udn/∂z + udn = 1. -/
theorem incoming_profile_solves_boltzmann_equation (z mu thick mfp qs wS CS edn udn : ℝ) (hz : 0 < z) (hmu : 0 < mu) (hthick : 0 < thick)
    (hmfp : 0 < mfp) (hqs : 0 < qs) (hne : 1 - (1 - qs) * wS ≠ 0)
    (hne1 : 1 - (1 - qs) * exp ((-2) * thick / (mfp * mu)) ≠ 0)
    (ewS : wS = exp ((-2) * thick / (mfp * mu))) (eCS : CS = qs / (1 - (1 - qs) * wS))
    (eedn : edn = exp ((-(2 * thick - z)) / (mfp * mu))) (eudn : udn = 1 - CS * edn) :
    (-mfp) * mu * deriv (fun z ↦ 1 - qs / (1 - (1 - qs) * exp ((-2) * thick / (mfp * mu))) * exp ((-(2 * thick - z)) / (mfp * mu))) z + udn = 1 := by
  subst eudn eedn eCS ewS
  have hder : HasDerivAt (fun z ↦ 1 - qs / (1 - (1 - qs) * exp ((-2) * thick / (mfp * mu))) * exp ((-(2 * thick - z)) / (mfp * mu))) _ z :=
    ((((hasDerivAt_id' _).const_sub (2 * thick)).fun_neg.div_const (mfp * mu)).exp.const_mul (qs / (1 - (1 - qs) * exp ((-2) * thick / (mfp * mu))))).const_sub 1
  rw [hder.deriv]
  field_simp
  ring

/-- At z = thick the drift profiles for the two directions of travel are equal, which is the boundary condition of specular reflection. -/
theorem profiles_agree_at_specular_face (mu thick mfp qs : ℝ) (hmu : 0 < mu) (hthick : 0 < thick) (hmfp : 0 < mfp) (hqs : 0 < qs)
    (hne : 1 - (1 - qs) * exp ((-2) * thick / (mfp * mu)) ≠ 0) :
    1 - qs / (1 - (1 - qs) * exp ((-2) * thick / (mfp * mu))) * exp ((-thick) / (mfp * mu)) = 1 - qs / (1 - (1 - qs) * exp ((-2) * thick / (mfp * mu))) * exp ((-(2 * thick - thick)) / (mfp * mu)) := by
  ring

/-- At z = 0 the drift profile of carriers moving towards the covered face takes the value AS = 1/(1 + qs·wS/(1 − wS)), in units of the clean film's drift velocity. -/
theorem arrival_drift_at_covered_face (mu thick mfp qs wS AS : ℝ) (hmu : 0 < mu) (hthick : 0 < thick) (hmfp : 0 < mfp)
    (hqs : 0 < qs) (hne : 1 + qs * wS / (1 - wS) ≠ 0) (hne1 : 1 - wS ≠ 0)
    (hne2 : 1 - (1 - qs) * exp ((-2) * thick / (mfp * mu)) ≠ 0)
    (ewS : wS = exp ((-2) * thick / (mfp * mu))) (eAS : AS = 1 / (1 + qs * wS / (1 - wS))) :
    1 - qs / (1 - (1 - qs) * exp ((-2) * thick / (mfp * mu))) * exp ((-(2 * thick - 0)) / (mfp * mu)) = AS := by
  subst eAS ewS
  grind

end AdsorbateResistivityAndElectronicFrictionIn
